import Mathlib

/-!
# Seeding a surface from a colloid: the Einstein relation and the seeding time

A dilute colloid at rest, initially with cc particles per unit volume, seeds a bare plane that binds each particle on contact, permanently. Transport is by diffusion with constant coefficient D. The time to reach nn bound particles per unit area, π·nn²/(4·D·cc²), is taken as given.

Here th is the thermal energy kT (Boltzmann constant times absolute temperature), and fr is a particle's friction coefficient, force divided by drift speed. The Einstein relation reads D = th/fr. Stokes's law gives fr = 6π·visc·rad, where visc is the liquid's viscosity and rad the particle's hydrodynamic radius.

To relate diffusion to friction, consider a separate equilibrium situation: a constant force of magnitude f pushes the particles towards decreasing position x. Their concentration, relative to its value at x = 0, is the Boltzmann profile exp(−f·x/th), and their drift velocity is −f/fr. All variables are positive.
-/

open Real

namespace SeedingASurfaceFromAColloid

/-- With diffusion coefficient th/fr, the diffusive flux of the Boltzmann profile exp(−f·x/th) equals f/fr times that profile. It is thus equal and opposite to the drift flux at velocity −f/fr. -/
theorem einstein_diffusive_flux_balances_drift_for_boltzmann_profile (x f th fr : ℝ) (hx : 0 < x) (hf : 0 < f) (hth : 0 < th) (hfr : 0 < fr) :
    (-(th / fr)) * deriv (fun x ↦ exp ((-f) * x / th)) x = f / fr * exp ((-f) * x / th) := by
  have hder : HasDerivAt (fun x ↦ exp ((-f) * x / th)) _ x :=
    (((hasDerivAt_id' _).const_mul (-f)).div_const th).exp
  rw [hder.deriv]
  field_simp

/-- Substituting the Stokes–Einstein coefficient D = th/(6π·visc·rad) into the seeding time π·nn²/(4·D·cc²) gives 3π²·visc·rad·nn²/(2·th·cc²). -/
theorem seeding_time_in_terms_of_viscosity_and_radius (cc th visc rad nn : ℝ) (hcc : 0 < cc) (hth : 0 < th) (hvisc : 0 < visc) (hrad : 0 < rad)
    (hnn : 0 < nn) :
    π * nn ^ 2 / (4 * (th / (6 * π * visc * rad)) * cc ^ 2) = 3 * π ^ 2 * visc * rad * nn ^ 2 / (2 * th * cc ^ 2) := by
  field_simp
  ring

end SeedingASurfaceFromAColloid
